import Mathlib

/-!
# Effective Hubbard interaction from a quadratically coupled phonon

Each site of a Hubbard model holds n = 0, 1 or 2 electrons and a vibrational mode of stiffness K(1+g(n−1)), with frequency ω at n = 1. Energies are in units of ħω. The symbol gg is the coupling g (taken positive, physically below 1), mq is the phonon number m (treated as real), and Us is the bare on-site repulsion U/(ħω).

The site levels are E(n,m) = (m+½)√(1+g(n−1)), plus Us for n = 2. The one-electron level is ε = (m+½)(1−√(1−g)). The effective interaction is U_eff = Us − D(m+½), where D = 2−√(1+g)−√(1−g). With b the lowering operator at n = 1, the coupling term is (g/4)(n−1)(b+b†)². For weak coupling and hopping amplitude J slow compared with the vibration, phonon corrections to the hopping shift levels by at most order Jλ², where λ = g(m+1)/4.
-/

open Real

namespace EffectiveHubbardInteractionFromAQuadratically

/-- At fixed phonon number, the empty-site level plus twice the one-electron level plus the effective interaction equals the doubly occupied level: E(0,m) + 2ε + U_eff = E(2,m). -/
theorem double_occupancy_level_decomposition (Us gg mq : ℝ) (hUs : 0 < Us) (hgg : 0 < gg) :
    (mq + 1 / 2) * √(1 - gg) + 2 * (mq + 1 / 2) * (1 - √(1 - gg)) + Us - (2 - √(1 + gg) - √(1 - gg)) * (mq + 1 / 2) = Us + (mq + 1 / 2) * √(1 + gg) := by
  ring

/-- The square (2 − g²/4)² exceeds 4 − g² by exactly g⁴/16, an algebraic step toward the bound D ≥ g²/4. -/
theorem square_difference_for_attraction_bound (gg : ℝ) (hgg : 0 < gg) :
    (2 - gg ^ 2 / 4) ^ 2 - (4 - gg ^ 2) = gg ^ 4 / 16 := by
  ring

/-- The second-order contributions of the transitions m → m − 2 and m → m + 2, with squared matrix elements (g/4)²m(m − 1) and (g/4)²(m + 1)(m + 2) and energy denominators +2 and −2, sum to −g²(m + ½)/8. This is the coefficient of (n − 1)² in the level shift. -/
theorem second_order_shift_linear_in_phonon_number (gg mq : ℝ) (hgg : 0 < gg) :
    (gg / 4) ^ 2 * (mq * (mq - 1) - (mq + 1) * (mq + 2)) / 2 = (-gg ^ 2) * (mq + 1 / 2) / 8 := by
  ring

/-- The ratio of λ² to g²(m + 1)/8, the expression used as a lower bound on the attraction D(m + ½), equals (m + 1)/2, independent of the coupling g. -/
theorem lambda_squared_over_attraction_bound (gg mq : ℝ) (hgg : 0 < gg) (hne : gg ^ 2 * (mq + 1) / 8 ≠ 0) :
    (gg * (mq + 1) / 4) ^ 2 / (gg ^ 2 * (mq + 1) / 8) = (mq + 1) / 2 := by
  field_simp
  ring

end EffectiveHubbardInteractionFromAQuadratically
